import Mathlib

/-!
# Error of weighted counterpoise estimates of a dimer interaction energy

The counterpoise-corrected and uncorrected interaction energies of a dimer at fixed geometry, E_CP and E_unc, are assumed to converge to the same basis-set limit Elim. Their weighted estimate is w·E_CP + (1 − w)·E_unc; w = 1/2 gives the half-counterpoise value. An error is an energy minus Elim.

The error of E_CP is ee, and the superposition error E_CP − E_unc is dd. Where both are assumed positive, they are written aa and bb, respectively, with ratio r = aa/bb. The weight of the uncorrected energy is u = 1 − w.

A linear two-point extrapolation combines the results of two basis sets with coefficients lam and 1 − lam. In the first and second basis set, respectively, the errors of E_CP are ea and eb, and the superposition errors are da and db.
-/

open Real

namespace ErrorOfWeightedCounterpoiseEstimatesOf

/-- The estimate with weight w > 0 on the corrected energy and 1 − w on the uncorrected energy has an error equal to the corrected error minus (1 − w) times the superposition error. -/
theorem weighted_estimate_error (Elim ee dd w : ℝ) (hw : 0 < w) :
    w * (Elim + ee) + (1 - w) * (Elim + ee - dd) - Elim = ee - (1 - w) * dd := by
  ring

/-- For positive u, aa and bb, the error aa − u·bb of the weighted estimate equals the superposition term −u·bb times the factor 1 − r/u, where r = aa/bb. -/
theorem weighted_error_factored_by_superposition_term (u aa bb : ℝ) (hu : 0 < u) (haa : 0 < aa) (hbb : 0 < bb) :
    aa - u * bb = (-u) * bb * (1 - aa / bb / u) := by
  field_simp
  ring

/-- For positive w, aa and bb, the error aa − (1 − w)·bb of the weighted estimate equals the corrected error aa times the factor 1 − (1 − w)/r, where r = aa/bb. -/
theorem weighted_error_factored_by_corrected_error (w aa bb : ℝ) (hw : 0 < w) (haa : 0 < aa) (hbb : 0 < bb) :
    aa - (1 - w) * bb = aa * (1 - (1 - w) / (aa / bb)) := by
  field_simp

/-- With the same weight w > 0 in both basis sets, the error of the linearly extrapolated weighted estimate equals the extrapolated corrected error minus (1 − w) times the extrapolated superposition error. -/
theorem extrapolated_weighted_estimate_error (Elim lam ea eb da db w : ℝ) (hw : 0 < w) :
    lam * (Elim + ea - (1 - w) * da) + (1 - lam) * (Elim + eb - (1 - w) * db) - Elim = lam * ea + (1 - lam) * eb - (1 - w) * (lam * da + (1 - lam) * db) := by
  ring

end ErrorOfWeightedCounterpoiseEstimatesOf
